import Mathlib

/-!
# Linear ageing rate of isolated Si–H bonds

Isolated, initially intact Si–H bonds at a plane, reflecting silicon–oxide interface release hydrogen at rate g onto a hemisphere of radius b. The atom diffuses quasi-steadily through the oxide with coefficient d, or is recaptured at rate kk times its probability density at radius b (written cc or ca). The distance from the bond is r, the time is u, and ps = 2π·d·b/(2π·d·b + kk) is the escape probability. A bond is broken with probability theta = 1 − exp(−ps·g·u), and ps·g is the linear ageing rate per bond.

In the last theorem, Ts is Boltzmann's constant times the temperature, and g, d and kk are the Arrhenius prefactors of release, diffusion and recapture, with activation energies e1, e2 and e3 respectively. There b is fixed, and pT is the escape probability at Ts.
-/

open Real

namespace LinearAgeingRateOfIsolatedSi

/-- The density profile cc·b/r carries the outward diffusion current 2π·d·b·cc through a hemisphere of any radius r. -/
theorem outward_current_of_steady_profile (r b d cc : ℝ) (hr : 0 < r) (hb : 0 < b) (hd : 0 < d) (hcc : 0 < cc) :
    (-2) * π * r ^ 2 * d * deriv (fun r ↦ cc * b / r) r = 2 * π * d * b * cc := by
  have hder : HasDerivAt (fun r ↦ cc * b / r) _ r :=
    (hasDerivAt_const _ (cc * b)).fun_div (hasDerivAt_id' _) (by positivity)
  rw [hder.deriv]
  field_simp
  ring

/-- At r = b, the radial derivative of 1 − (1 − ps)·b/r, multiplied by the hemisphere's area 2π·b² and by d, equals kk·ps. -/
theorem escape_probability_boundary_identity (b d kk ps : ℝ) (hb : 0 < b) (hd : 0 < d) (hkk : 0 < kk)
    (eps : ps = 2 * π * d * b / (2 * π * d * b + kk)) :
    2 * π * b ^ 2 * d * deriv (fun r ↦ 1 - (1 - 2 * π * d * b / (2 * π * d * b + kk)) * b / r) b = kk * ps := by
  subst eps
  have hder : HasDerivAt (fun r ↦ 1 - (1 - 2 * π * d * b / (2 * π * d * b + kk)) * b / r) _ b :=
    ((hasDerivAt_const _ ((1 - 2 * π * d * b / (2 * π * d * b + kk)) * b)).fun_div (hasDerivAt_id' _) (by positivity)).const_sub 1
  rw [hder.deriv]
  field_simp
  ring

/-- With the density ca = g·(1 − theta)/(2π·d·b + kk), the time derivative of the broken-bond probability equals the release rate g·(1 − theta) minus the recapture rate kk·ca. -/
theorem breaking_rate_eq_release_minus_recapture (b d kk g u ps theta ca : ℝ) (hb : 0 < b) (hd : 0 < d) (hkk : 0 < kk) (hg : 0 < g)
    (hu : 0 < u) (eps : ps = 2 * π * d * b / (2 * π * d * b + kk))
    (etheta : theta = 1 - exp ((-ps) * g * u))
    (eca : ca = g * (1 - theta) / (2 * π * d * b + kk)) :
    deriv (fun u ↦ 1 - exp ((-(2 * π * d * b / (2 * π * d * b + kk))) * g * u)) u = g * (1 - theta) - kk * ca := by
  subst eca etheta eps
  have hder : HasDerivAt (fun u ↦ 1 - exp ((-(2 * π * d * b / (2 * π * d * b + kk))) * g * u)) _ u :=
    ((hasDerivAt_id' _).const_mul ((-(2 * π * d * b / (2 * π * d * b + kk))) * g)).exp.const_sub 1
  rw [hder.deriv]
  field_simp
  ring

/-- With the density ca = g·(1 − theta)/(2π·d·b + kk), the time derivative of the broken-bond probability equals the outward diffusion current 2π·d·b·ca. -/
theorem breaking_rate_eq_outward_current (b d kk g u ps theta ca : ℝ) (hb : 0 < b) (hd : 0 < d) (hkk : 0 < kk) (hg : 0 < g)
    (hu : 0 < u) (eps : ps = 2 * π * d * b / (2 * π * d * b + kk))
    (etheta : theta = 1 - exp ((-ps) * g * u))
    (eca : ca = g * (1 - theta) / (2 * π * d * b + kk)) :
    deriv (fun u ↦ 1 - exp ((-(2 * π * d * b / (2 * π * d * b + kk))) * g * u)) u = 2 * π * d * b * ca := by
  subst eca etheta eps
  have hder : HasDerivAt (fun u ↦ 1 - exp ((-(2 * π * d * b / (2 * π * d * b + kk))) * g * u)) _ u :=
    ((hasDerivAt_id' _).const_mul ((-(2 * π * d * b / (2 * π * d * b + kk))) * g)).exp.const_sub 1
  rw [hder.deriv]
  ring

/-- At time zero, the broken-bond probability grows at the rate ps·g. -/
theorem initial_breaking_rate_eq_escape_probability_mul_release_rate (b d kk g ps : ℝ) (hb : 0 < b) (hd : 0 < d) (hkk : 0 < kk) (hg : 0 < g)
    (eps : ps = 2 * π * d * b / (2 * π * d * b + kk)) :
    deriv (fun u ↦ 1 - exp ((-(2 * π * d * b / (2 * π * d * b + kk))) * g * u)) 0 = ps * g := by
  subst eps
  have hder : HasDerivAt (fun u ↦ 1 - exp ((-(2 * π * d * b / (2 * π * d * b + kk))) * g * u)) _ 0 :=
    ((hasDerivAt_id' _).const_mul ((-(2 * π * d * b / (2 * π * d * b + kk))) * g)).exp.const_sub 1
  rw [hder.deriv]
  norm_num

/-- The logarithmic derivative of the ageing rate ps·g with respect to the release rate, ∂ln(ps·g)/∂ln g, is 1. -/
theorem log_sensitivity_to_release_rate_eq_one (b d kk g : ℝ) (hb : 0 < b) (hd : 0 < d) (hkk : 0 < kk) (hg : 0 < g) :
    g * deriv (fun g ↦ log (2 * π * d * b / (2 * π * d * b + kk) * g)) g = 1 := by
  have hder : HasDerivAt (fun g ↦ log (2 * π * d * b / (2 * π * d * b + kk) * g)) _ g :=
    ((hasDerivAt_id' _).const_mul (2 * π * d * b / (2 * π * d * b + kk))).log (by positivity)
  rw [hder.deriv]
  field_simp

/-- The logarithmic derivative of the ageing rate with respect to the diffusion coefficient, ∂ln(ps·g)/∂ln d, is the recapture probability 1 − ps. -/
theorem log_sensitivity_to_diffusion_eq_recapture_probability (b d kk g ps : ℝ) (hb : 0 < b) (hd : 0 < d) (hkk : 0 < kk) (hg : 0 < g)
    (eps : ps = 2 * π * d * b / (2 * π * d * b + kk)) :
    d * deriv (fun d ↦ log (2 * π * d * b / (2 * π * d * b + kk) * g)) d = 1 - ps := by
  subst eps
  have hder : HasDerivAt (fun d ↦ log (2 * π * d * b / (2 * π * d * b + kk) * g)) _ d :=
    (((((hasDerivAt_id' _).const_mul (2 * π)).mul_const b).fun_div ((((hasDerivAt_id' _).const_mul (2 * π)).mul_const b).add_const kk) (by positivity)).mul_const g).log (by positivity)
  rw [hder.deriv]
  field_simp

/-- The logarithmic derivative of the ageing rate with respect to the recapture coefficient, ∂ln(ps·g)/∂ln kk, is −(1 − ps). -/
theorem log_sensitivity_to_recapture_eq_neg_recapture_probability (b d kk g ps : ℝ) (hb : 0 < b) (hd : 0 < d) (hkk : 0 < kk) (hg : 0 < g)
    (eps : ps = 2 * π * d * b / (2 * π * d * b + kk)) :
    kk * deriv (fun kk ↦ log (2 * π * d * b / (2 * π * d * b + kk) * g)) kk = -(1 - ps) := by
  subst eps
  have hder : HasDerivAt (fun kk ↦ log (2 * π * d * b / (2 * π * d * b + kk) * g)) _ kk :=
    (((hasDerivAt_const _ (2 * π * d * b)).fun_div ((hasDerivAt_id' _).const_add (2 * π * d * b)) (by positivity)).mul_const g).log (by positivity)
  rw [hder.deriv]
  field_simp
  ring

/-- With Arrhenius laws for release, diffusion and recapture, the apparent activation energy, Ts² times the derivative of the logarithm of the ageing rate with respect to Ts, equals e1 + (1 − pT)·(e2 − e3). -/
theorem apparent_activation_energy_of_ageing_rate (b d kk g Ts e1 e2 e3 pT : ℝ) (hb : 0 < b) (hd : 0 < d) (hkk : 0 < kk) (hg : 0 < g)
    (hTs : 0 < Ts) (he1 : 0 < e1) (he2 : 0 < e2) (he3 : 0 < e3)
    (epT : pT = 2 * π * d * exp ((-e2) / Ts) * b / (2 * π * d * exp ((-e2) / Ts) * b + kk * exp ((-e3) / Ts))) :
    Ts ^ 2 * deriv (fun Ts ↦ log (2 * π * d * exp ((-e2) / Ts) * b / (2 * π * d * exp ((-e2) / Ts) * b + kk * exp ((-e3) / Ts)) * g * exp ((-e1) / Ts))) Ts = e1 + (1 - pT) * (e2 - e3) := by
  subst epT
  have hder : HasDerivAt (fun Ts ↦ log (2 * π * d * exp ((-e2) / Ts) * b / (2 * π * d * exp ((-e2) / Ts) * b + kk * exp ((-e3) / Ts)) * g * exp ((-e1) / Ts))) _ Ts :=
    (((((((hasDerivAt_const _ (-e2)).fun_div (hasDerivAt_id' _) (by positivity)).exp.const_mul (2 * π * d)).mul_const b).fun_div (((((hasDerivAt_const _ (-e2)).fun_div (hasDerivAt_id' _) (by positivity)).exp.const_mul (2 * π * d)).mul_const b).fun_add (((hasDerivAt_const _ (-e3)).fun_div (hasDerivAt_id' _) (by positivity)).exp.const_mul kk)) (by positivity)).mul_const g).fun_mul ((hasDerivAt_const _ (-e1)).fun_div (hasDerivAt_id' _) (by positivity)).exp).log (by positivity)
  rw [hder.deriv]
  field_simp
  ring

end LinearAgeingRateOfIsolatedSi
